import Mathlib

/-!
# Occupancy of a single oxide trap in a MOSFET: relaxation and equilibrium

A single oxide trap in a silicon MOSFET is either empty or filled by one electron. It exchanges electrons only with the channel, which is in equilibrium at temperature T with Fermi level E_F. At fixed bias the capture and emission rates are constant, 1/tc and 1/te, where tc and te are the mean times the trap stays empty and filled.

In the relaxation theorem, t is time, ft is the probability that the trap is filled at time t, and d is the initial excess of this probability over its stationary value te/(tc + te).

In the equilibrium theorem, g0 and g1 are the degeneracies of the empty and filled states, fG is the grand canonical occupancy, and d is (E_T − E_F)/kT. Here E_T is the free energy to add the electron, apart from degeneracies, and k is Boltzmann's constant. Both theorems assume d > 0.
-/

open Real

namespace OccupancyOfASingleOxideTrap

/-- The occupancy ft = te/(tc + te) + d·exp(−t(1/tc + 1/te)) satisfies the capture and emission rate equation at t > 0: its time derivative equals (1 − ft)/tc − ft/te. -/
theorem relaxing_occupancy_satisfies_rate_equation (t tc te d ft : ℝ) (ht : 0 < t) (htc : 0 < tc) (hte : 0 < te) (hd : 0 < d)
    (eft : ft = te / (tc + te) + d * exp ((-t) * (1 / tc + 1 / te))) :
    deriv (fun t ↦ te / (tc + te) + d * exp ((-t) * (1 / tc + 1 / te))) t = (1 - ft) / tc - ft / te := by
  subst eft
  have hder : HasDerivAt (fun t ↦ te / (tc + te) + d * exp ((-t) * (1 / tc + 1 / te))) _ t :=
    (((hasDerivAt_id' _).fun_neg.mul_const (1 / tc + 1 / te)).exp.const_mul d).const_add (te / (tc + te))
  rw [hder.deriv]
  field_simp
  ring

/-- For the grand canonical occupancy fG = g1·exp(−d)/(g0 + g1·exp(−d)) with d > 0, the ratio (1 − fG)/fG of the probabilities of the empty and filled states equals (g0/g1)·exp(d). -/
theorem equilibrium_empty_to_filled_ratio (g0 g1 d fG : ℝ) (hg0 : 0 < g0) (hg1 : 0 < g1) (hd : 0 < d)
    (efG : fG = g1 * exp (-d) / (g0 + g1 * exp (-d))) :
    (1 - fG) / fG = g0 / g1 * exp d := by
  subst efG
  simp only [Real.exp_add, Real.exp_sub, Real.exp_neg]
  field_simp
  ring

end OccupancyOfASingleOxideTrap
